import Mathlib

/-!
# Jitter amplification in a phase-locked loop: the zero-delay form and the slope of the peaking function

The clock recovery of an optical repeater is modelled as a linear, noiseless phase-locked loop with proportional gain K, integral gain ωₙ² and loop delay τ. The symbol zt is the damping ζ = K/(2ωₙ), x = ω/ωₙ is the normalised jitter frequency, u = x², and a = 4ζ². The jitter transfer H defines the peaking function f by |H|⁻² = 1 − f, so jitter is amplified where f > 0. Taken as given is

f = x²(2 cos z + 4ζx sin z − x²)/(1 + 4ζ²x²),

with delay phase z = δx/(2ζ) and dimensionless delay δ = Kτ. The first theorem has 0 in place of δ. The peak is studied through f_b(u) = u(2 − bu)/(1 + au), where b = 1 − 2δ accounts for the delay to first order. The theorems assume x, zt, u, a and b positive.
-/

open Real

namespace JitterAmplificationInAPhaseLocked

/-- At zero delay, for positive frequency and damping, the peaking function f reduces to x²(2 − x²)/(1 + 4ζ²x²), which is f_b with b = 1. -/
theorem peaking_function_at_zero_delay_eq_fb_with_b_one (x zt : ℝ) (hx : 0 < x) (hzt : 0 < zt) :
    x ^ 2 * (2 * cos (0 * x / (2 * zt)) + 4 * zt * x * sin (0 * x / (2 * zt)) - x ^ 2) / (1 + 4 * zt ^ 2 * x ^ 2) = x ^ 2 * (2 - 1 * x ^ 2) / (1 + 4 * zt ^ 2 * x ^ 2) := by
  norm_num

/-- For positive u, a and b, the derivative of f_b(u) = u(2 − bu)/(1 + au) with respect to the squared normalised frequency u is (2 − 2bu − abu²)/(1 + au)². -/
theorem deriv_fb_wrt_squared_frequency (u a b : ℝ) (hu : 0 < u) (ha : 0 < a) (hb : 0 < b) :
    deriv (fun u ↦ u * (2 - b * u) / (1 + a * u)) u = (2 - 2 * b * u - a * b * u ^ 2) / (1 + a * u) ^ 2 := by
  have hder : HasDerivAt (fun u ↦ u * (2 - b * u) / (1 + a * u)) _ u :=
    ((hasDerivAt_id' _).fun_mul (((hasDerivAt_id' _).const_mul b).const_sub 2)).fun_div (((hasDerivAt_id' _).const_mul a).const_add 1) (by positivity)
  rw [hder.deriv]
  ring

end JitterAmplificationInAPhaseLocked
